import Mathlib

/-!
# Composition of a binary gas from two relaxation rates

A uniform mixture of CO₂ (molecular mass ma) and H₂ (molecular mass mb) relaxes through classical, elastic, binary collisions. Unlike molecules repel each other with a potential proportional to 1/r⁴, and the velocities of colliding partners are uncorrelated before the collision.

The energy exchange is examined for an example with motion along one line. A CO₂ molecule has velocity 2·va with probability 1/3 and −va with probability 2/3; an H₂ molecule has velocity vb or −vb with equal probability. Both mean velocities are zero.

For the composition, ra is the decay rate of the drift velocity difference between the species, and rb is the decay rate of their temperature difference at equal drifts. The CO₂ number fraction inferred from them is xs = (2·ma·mb/(ma + mb)·ra/rb − mb)/(ma − mb).
-/

open Real

namespace CompositionOfABinaryGasFrom

/-- For the example velocity distributions, the mean product of centre-of-mass velocity and relative velocity (CO₂ minus H₂) is the CO₂ value of mass times mean square velocity minus the H₂ value, divided by ma + mb. The mean square velocities are 2·va² for CO₂ and vb² for H₂. -/
theorem mean_center_of_mass_velocity_mul_relative_velocity (ma mb va vb : ℝ) (hma : 0 < ma) (hmb : 0 < mb) (hva : 0 < va) (hvb : 0 < vb) :
    ((ma * 2 * va + mb * vb) * (2 * va - vb) + (ma * 2 * va - mb * vb) * (2 * va + vb) + 2 * ((-ma) * va + mb * vb) * ((-va) - vb) + 2 * ((-ma) * va - mb * vb) * ((-va) + vb)) / (6 * (ma + mb)) = (2 * ma * va ^ 2 - mb * vb ^ 2) / (ma + mb) := by
  field_simp
  ring

/-- The derivative of the inferred CO₂ fraction with respect to the drift decay rate ra, multiplied by ra, equals xs + mb/(ma − mb). -/
theorem fraction_sensitivity_to_drift_decay_rate (ma mb ra rb xs : ℝ) (hma : 0 < ma) (hmb : 0 < mb) (hra : 0 < ra) (hrb : 0 < rb)
    (hne : ma - mb ≠ 0) (exs : xs = (2 * ma * mb / (ma + mb) * ra / rb - mb) / (ma - mb)) :
    ra * deriv (fun ra ↦ (2 * ma * mb / (ma + mb) * ra / rb - mb) / (ma - mb)) ra = xs + mb / (ma - mb) := by
  subst exs
  have hder : HasDerivAt (fun ra ↦ (2 * ma * mb / (ma + mb) * ra / rb - mb) / (ma - mb)) _ ra :=
    ((((hasDerivAt_id' _).const_mul (2 * ma * mb / (ma + mb))).div_const rb).sub_const mb).div_const (ma - mb)
  rw [hder.deriv]
  ring

/-- The derivative of the inferred CO₂ fraction with respect to the temperature decay rate rb, multiplied by rb, equals −(xs + mb/(ma − mb)). -/
theorem fraction_sensitivity_to_temperature_decay_rate (ma mb ra rb xs : ℝ) (hma : 0 < ma) (hmb : 0 < mb) (hra : 0 < ra) (hrb : 0 < rb)
    (hne : ma - mb ≠ 0) (exs : xs = (2 * ma * mb / (ma + mb) * ra / rb - mb) / (ma - mb)) :
    rb * deriv (fun rb ↦ (2 * ma * mb / (ma + mb) * ra / rb - mb) / (ma - mb)) rb = -(xs + mb / (ma - mb)) := by
  subst exs
  have hder : HasDerivAt (fun rb ↦ (2 * ma * mb / (ma + mb) * ra / rb - mb) / (ma - mb)) _ rb :=
    (((hasDerivAt_const _ (2 * ma * mb / (ma + mb) * ra)).fun_div (hasDerivAt_id' _) (by positivity)).sub_const mb).div_const (ma - mb)
  rw [hder.deriv]
  field_simp
  ring

end CompositionOfABinaryGasFrom
